import Mathlib

/-!
# Charge dependence of the states of two antiserial Ag-Ge-Se memory cells

Two Ag-Ge-Se memory cells are connected in series with opposite polarity and carry a current i. Their resistances are set by states x₁ and x₂ between 0 and 1, with the assumed drift laws dx₁/dt = ka·x₁(1 − x₁)·i and dx₂/dt = −kb·x₂(1 − x₂)·i. Here ka and kb are the positive drift coefficients of cells 1 and 2. With qs the charge passed since t = 0, the laws become dx₁/dqs = ka·x₁(1 − x₁) and dx₂/dqs = −kb·x₂(1 − x₂). The symbols xa and xb are the initial states of cells 1 and 2, and X1 and X2 are the values at charge qs of the logistic expressions for x₁ and x₂. The theorems check these expressions against the drift laws and initial states, assuming positive xa and xb and nonzero denominators.
-/

open Real

namespace ChargeDependenceOfTheStatesOf

/-- At positive charge qs, the state X1 = xa·exp(ka·qs)/(1 − xa + xa·exp(ka·qs)) of cell 1 has the derivative ka·X1·(1 − X1) with respect to qs. -/
theorem cell1_state_satisfies_drift_law (ka qs xa X1 : ℝ) (hka : 0 < ka) (hqs : 0 < qs) (hxa : 0 < xa)
    (hne : 1 - xa + xa * exp (ka * qs) ≠ 0)
    (eX1 : X1 = xa * exp (ka * qs) / (1 - xa + xa * exp (ka * qs))) :
    deriv (fun qs ↦ xa * exp (ka * qs) / (1 - xa + xa * exp (ka * qs))) qs = ka * X1 * (1 - X1) := by
  subst eX1
  have hder : HasDerivAt (fun qs ↦ xa * exp (ka * qs) / (1 - xa + xa * exp (ka * qs))) _ qs :=
    (((hasDerivAt_id' _).const_mul ka).exp.const_mul xa).fun_div ((((hasDerivAt_id' _).const_mul ka).exp.const_mul xa).const_add (1 - xa)) hne
  rw [hder.deriv]
  field_simp

/-- At positive charge qs, the state X2 = xb·exp(−kb·qs)/(1 − xb + xb·exp(−kb·qs)) of the oppositely poled cell 2 has the derivative −kb·X2·(1 − X2) with respect to qs. -/
theorem cell2_state_satisfies_reversed_drift_law (kb qs xb X2 : ℝ) (hkb : 0 < kb) (hqs : 0 < qs) (hxb : 0 < xb)
    (hne : 1 - xb + xb * exp ((-kb) * qs) ≠ 0)
    (eX2 : X2 = xb * exp ((-kb) * qs) / (1 - xb + xb * exp ((-kb) * qs))) :
    deriv (fun qs ↦ xb * exp ((-kb) * qs) / (1 - xb + xb * exp ((-kb) * qs))) qs = (-kb) * X2 * (1 - X2) := by
  subst eX2
  have hder : HasDerivAt (fun qs ↦ xb * exp ((-kb) * qs) / (1 - xb + xb * exp ((-kb) * qs))) _ qs :=
    (((hasDerivAt_id' _).const_mul (-kb)).exp.const_mul xb).fun_div ((((hasDerivAt_id' _).const_mul (-kb)).exp.const_mul xb).const_add (1 - xb)) hne
  rw [hder.deriv]
  grind

/-- At zero charge, the logistic expression for the state of cell 1 equals the initial state xa. -/
theorem cell1_state_at_zero_charge_eq_initial_state (ka xa : ℝ) (hka : 0 < ka) (hxa : 0 < xa) (hne : 1 - xa + xa * exp (ka * 0) ≠ 0) :
    xa * exp (ka * 0) / (1 - xa + xa * exp (ka * 0)) = xa := by
  norm_num

/-- At zero charge, the logistic expression for the state of cell 2 equals the initial state xb. -/
theorem cell2_state_at_zero_charge_eq_initial_state (kb xb : ℝ) (hkb : 0 < kb) (hxb : 0 < xb) (hne : 1 - xb + xb * exp ((-kb) * 0) ≠ 0) :
    xb * exp ((-kb) * 0) / (1 - xb + xb * exp ((-kb) * 0)) = xb := by
  norm_num

end ChargeDependenceOfTheStatesOf
